import Mathlib

/-!
# Algebra of the Ramsauer-Townsend minimum in electron-molecule scattering

A slow electron of wave number k scatters elastically from a molecule modelled by a spherical potential with tail −α/(2r⁴) (atomic units, polarizability α) and small negative scattering length A. To leading order, the phase shifts obey tan δ₀ = −Ak − παk²/3 and, for l ≥ 1, tan δₗ = παcₗk², where cₗ = 1/[(2l−1)(2l+1)(2l+3)].

In the theorems, n is the angular momentum l, treated as a positive real number, cl is cₗ, and cn is cₗ₊₁. The variable z is k/k₀, where k₀ = 3|A|/(πα) is the leading-order zero of the s-wave phase shift.

In units of σ₀ = 4πA², the leading-order partial-wave sums give the elastic cross section (1 − z)² + z²/8 and the momentum-transfer cross section (1 − 6z/5)² + 3z²/50. These physical results are taken as given; the theorems verify algebraic steps.
-/

open Real

namespace AlgebraOfTheRamsauerTownsendMinimum

/-- For Bessel order ν = n + 1/2 and nonzero denominators, π/2 times the Weber-Schafheitlin value 1/[4(ν − 1)ν(ν + 1)] equals π times the phase-shift coefficient cl. -/
theorem weber_schafheitlin_value_gives_phase_shift_coefficient (n cl : ℝ) (hn : 0 < n) (hne : (2 * n - 1) * (2 * n + 1) * (2 * n + 3) ≠ 0)
    (hne1 : 4 * (n - 1 / 2) * (n + 1 / 2) * (n + 3 / 2) ≠ 0)
    (ecl : cl = 1 / ((2 * n - 1) * (2 * n + 1) * (2 * n + 3))) :
    π / 2 / (4 * (n - 1 / 2) * (n + 1 / 2) * (n + 3 / 2)) = π * cl := by
  subst ecl
  field_simp
  ring

/-- For nonzero denominators, the term (2n+1)·cl² of the elastic partial-wave sum equals one eighth of the difference 1/[(2n−1)²(2n+1)²] − 1/[(2n+1)²(2n+3)²]. -/
theorem elastic_partial_wave_term_as_difference (n cl : ℝ) (hn : 0 < n) (hne : (2 * n - 1) * (2 * n + 1) * (2 * n + 3) ≠ 0)
    (hne1 : (2 * n - 1) ^ 2 * (2 * n + 1) ^ 2 ≠ 0)
    (ecl : cl = 1 / ((2 * n - 1) * (2 * n + 1) * (2 * n + 3))) :
    (2 * n + 1) * cl ^ 2 = 1 / 8 * (1 / ((2 * n - 1) ^ 2 * (2 * n + 1) ^ 2) - 1 / ((2 * n + 1) ^ 2 * (2 * n + 3) ^ 2)) := by
  subst ecl
  grind

/-- The leading-order elastic cross section in units of σ₀, (1 − z)² + z²/8, equals (9/8)(z − 8/9)² + 1/9, a parabola with minimum 1/9 at z = 8/9. -/
theorem elastic_cross_section_completed_square (z : ℝ) (hz : 0 < z) :
    (1 - z) ^ 2 + z ^ 2 / 8 = 9 / 8 * (z - 8 / 9) ^ 2 + 1 / 9 := by
  ring

/-- The phase-shift coefficients of the partial waves n and n + 1 have the difference cl − cn = 6/[(2n−1)(2n+1)(2n+3)(2n+5)], provided the denominator is nonzero. -/
theorem difference_of_adjacent_phase_shift_coefficients (n cl cn : ℝ) (hn : 0 < n) (hne : (2 * n - 1) * (2 * n + 1) * (2 * n + 3) ≠ 0)
    (hne1 : (2 * n - 1) * (2 * n + 1) * (2 * n + 3) * (2 * n + 5) ≠ 0)
    (ecl : cl = 1 / ((2 * n - 1) * (2 * n + 1) * (2 * n + 3)))
    (ecn : cn = 1 / ((2 * n + 1) * (2 * n + 3) * (2 * n + 5))) :
    cl - cn = 6 / ((2 * n - 1) * (2 * n + 1) * (2 * n + 3) * (2 * n + 5)) := by
  subst ecn ecl
  grind

/-- The phase-shift coefficients of the partial waves n and n + 1 have the sum cl + cn = 4(n+1)/[(2n−1)(2n+1)(2n+3)(2n+5)], provided the denominator is nonzero. -/
theorem sum_of_adjacent_phase_shift_coefficients (n cl cn : ℝ) (hn : 0 < n) (hne : (2 * n - 1) * (2 * n + 1) * (2 * n + 3) ≠ 0)
    (hne1 : (2 * n - 1) * (2 * n + 1) * (2 * n + 3) * (2 * n + 5) ≠ 0)
    (ecl : cl = 1 / ((2 * n - 1) * (2 * n + 1) * (2 * n + 3)))
    (ecn : cn = 1 / ((2 * n + 1) * (2 * n + 3) * (2 * n + 5))) :
    cl + cn = 4 * (n + 1) / ((2 * n - 1) * (2 * n + 1) * (2 * n + 3) * (2 * n + 5)) := by
  subst ecn ecl
  grind

/-- The leading-order momentum-transfer cross section in units of σ₀, (1 − 6z/5)² + 3z²/50, equals (3/2)(z − 4/5)² + 1/25, a parabola with minimum 1/25 at z = 4/5. -/
theorem momentum_transfer_cross_section_completed_square (z : ℝ) (hz : 0 < z) :
    (1 - 6 * z / 5) ^ 2 + 3 * z ^ 2 / 50 = 3 / 2 * (z - 4 / 5) ^ 2 + 1 / 25 := by
  ring

end AlgebraOfTheRamsauerTownsendMinimum
